import Mathlib

/-!
# Threading density with leaning arms and a wafer rim, and thermal change of the relieved strain

A (001) film on a circular (001) wafer relaxes equally through two perpendicular arrays of misfit segments. Segments end at the rim or in threading arms that lean outward; all relieve strain of one sign, and each arm's slipped triangle counts as whole.

dl is the plastic strain per direction, averaged over the film thickness hh; bb the Burgers vector component in the interface perpendicular to the line; ell the mean segment length on the wafer; cc the wafer's mean chord (π/4 times its diameter); sl an arm's outward run per unit height; lamS the misfit length per area in one array.

For the thermal part, the film relaxes fully at growth and keeps its lines on cooling. fm is the misfit at the reference temperature, relative to the substrate; ua and ub are the constant linear expansion coefficients of film and substrate; x is growth minus reference temperature.
-/

open Real

namespace ThreadingDensityWithLeaningArmsAnd

/-- For the threading density 4·dl/(bb·(ell·cc/(cc − ell) + sl·hh)) and the misfit length lamS that the rim count assigns to it, the contributions of segments and leaning arms add up to dl/bb. -/
theorem threading_density_satisfies_mean_strain_balance (ell sl hh cc dl bb lamS : ℝ) (hell : 0 < ell) (hsl : 0 < sl) (hhh : 0 < hh)
    (hcc : 0 < cc) (hdl : 0 < dl) (hbb : 0 < bb) (hne : 4 * (1 / ell - 1 / cc) ≠ 0)
    (hne1 : bb * (ell * cc / (cc - ell) + sl * hh) ≠ 0) (hne2 : cc - ell ≠ 0)
    (elamS : lamS = 4 * dl / (bb * (ell * cc / (cc - ell) + sl * hh)) / (4 * (1 / ell - 1 / cc))) :
    lamS + sl * hh * (4 * dl / (bb * (ell * cc / (cc - ell) + sl * hh))) / 4 = dl / bb := by
  subst elamS
  grind

/-- The derivative of the relieved strain with respect to the temperature difference x, taken at x = 0, is (1 + fm) times the expansion coefficient of the film minus that of the substrate. -/
theorem deriv_relieved_strain_at_reference_temperature (fm ua ub : ℝ) (hfm : 0 < fm) (hua : 0 < ua) (hub : 0 < ub) (hne : 1 + ub * 0 ≠ 0) :
    deriv (fun x ↦ (1 + fm) * (1 + ua * x) / (1 + ub * x) - 1) 0 = (1 + fm) * (ua - ub) := by
  have hder : HasDerivAt (fun x ↦ (1 + fm) * (1 + ua * x) / (1 + ub * x) - 1) _ 0 :=
    (((((hasDerivAt_id' _).const_mul ua).const_add 1).const_mul (1 + fm)).fun_div (((hasDerivAt_id' _).const_mul ub).const_add 1) (by positivity)).sub_const 1
  rw [hder.deriv]
  ring

end ThreadingDensityWithLeaningArmsAnd
